import Mathlib

/-!
# Specular and specular-diffracted amplitudes in grazing-incidence X-ray diffraction

An X-ray plane wave of unit amplitude meets a perfect crystal at a small glancing angle and exactly satisfies the Bragg condition for a symmetric reflection from planes normal to the surface. In two-beam dynamical theory it excites two wavefields: the forward and diffracted components have equal amplitudes in wavefield 1 and opposite amplitudes in wavefield 2.

Here ph is the glancing angle Φ in radians; wa and wb are u₁ and u₂, the normal wavevector components of wavefields 1 and 2 divided by the vacuum wavenumber. All three are real and positive, corresponding to a non-absorbing crystal above both critical angles.

The following result of the boundary conditions is taken as given: each wavefield has the Fresnel coefficient rⱼ = (Φ − uⱼ)/(Φ + uⱼ), the specular amplitude is (r₁ + r₂)/2, and the specular-diffracted amplitude is (r₁ − r₂)/2. The theorems rewrite these expressions algebraically.
-/

open Real

namespace SpecularAndSpecularDiffractedAmplitudesIn

/-- For positive Φ, u₁ and u₂, the specular amplitude, half the sum of the two Fresnel coefficients, equals (Φ² − u₁u₂)/((Φ + u₁)(Φ + u₂)). -/
theorem specular_amplitude_over_common_denominator (ph wa wb : ℝ) (hph : 0 < ph) (hwa : 0 < wa) (hwb : 0 < wb) :
    ((ph - wa) / (ph + wa) + (ph - wb) / (ph + wb)) / 2 = (ph ^ 2 - wa * wb) / ((ph + wa) * (ph + wb)) := by
  field_simp
  ring

/-- For positive Φ, u₁ and u₂, the specular-diffracted amplitude, half the difference r₁ − r₂ of the two Fresnel coefficients, equals Φ(u₂ − u₁)/((Φ + u₁)(Φ + u₂)). -/
theorem specular_diffracted_amplitude_over_common_denominator (ph wa wb : ℝ) (hph : 0 < ph) (hwa : 0 < wa) (hwb : 0 < wb) :
    ((ph - wa) / (ph + wa) - (ph - wb) / (ph + wb)) / 2 = ph * (wb - wa) / ((ph + wa) * (ph + wb)) := by
  field_simp
  ring

/-- For positive Φ, u₁ and u₂, the specular-diffracted amplitude (r₁ − r₂)/2 equals (u₂² − u₁²)/((1 + u₁/Φ)(Φ + u₂)(u₁ + u₂)). -/
theorem specular_diffracted_amplitude_via_difference_of_squares (ph wa wb : ℝ) (hph : 0 < ph) (hwa : 0 < wa) (hwb : 0 < wb) :
    ((ph - wa) / (ph + wa) - (ph - wb) / (ph + wb)) / 2 = (wb ^ 2 - wa ^ 2) / ((1 + wa / ph) * (ph + wb) * (wa + wb)) := by
  field_simp
  ring

end SpecularAndSpecularDiffractedAmplitudesIn
